import Mathlib

/-!
# Electron drift with an energy-dependent mobility: steady velocity and characteristic polynomial of small disturbances

Electrons of mass mm in a parabolic band feel a constant force = qF from a uniform field F; p and pt are one electron's momenta along and across the force at time t = 0. The excess energy u is the mean kinetic energy above its zero-field value. Collisions remove mean momentum at rate (1 + u/u₀)/τ₀ and excess energy at constant rate 1/τₑ. With μ₀ = qτ₀/mm and Fc = √(u₀/(qμ₀τₑ)), f = F/Fc is the scaled field, Wf the steady drift velocity divided by μ₀Fc, and Xf and x both denote the steady u/u₀. The steady balances are Wf = f/(1 + Xf) and Xf = f·Wf. With ep = τ₀/τₑ, small uniform disturbances proportional to exp(−lam·t/τₑ) exist when (1 + x − ep·lam)(1 − lam) + x = 0; Pchar is the characteristic polynomial at lam.
-/

open Real

namespace ElectronDriftWithAnEnergyDependent

/-- For an electron whose momentum along the force is p + force·t and whose transverse momentum pt stays constant, with p and pt positive, the time derivative of the kinetic energy at t = 0 is force·p/mm. -/
theorem kinetic_energy_rate_between_collisions (p pt mm force : ℝ) (hp : 0 < p) (hpt : 0 < pt) (hmm : 0 < mm) (hforce : 0 < force) :
    deriv (fun t ↦ ((p + force * t) ^ 2 + pt ^ 2) / (2 * mm)) 0 = force * p / mm := by
  have hder : HasDerivAt (fun t ↦ ((p + force * t) ^ 2 + pt ^ 2) / (2 * mm)) _ 0 :=
    (((((hasDerivAt_id' _).const_mul force).const_add p).fun_pow 2).add_const (pt ^ 2)).div_const (2 * mm)
  rw [hder.deriv]
  ring

/-- For f > 0, the scaled velocity Wf = 2f/(1 + √(1 + 4f²)) and the scaled excess energy Xf = (√(1 + 4f²) − 1)/2 satisfy the mobility law Wf = f/(1 + Xf). -/
theorem velocity_field_curve_satisfies_mobility_law (f Wf Xf : ℝ) (hf : 0 < f) (hne : 1 + Xf ≠ 0) (eWf : Wf = 2 * f / (1 + √(1 + 4 * f ^ 2)))
    (eXf : Xf = (√(1 + 4 * f ^ 2) - 1) / 2) :
    Wf = f / (1 + Xf) := by
  subst eXf eWf
  grind

/-- The expression (1 + x − ep·lam)(1 − lam) + x in the condition for small disturbances equals the quadratic Pchar = ep·lam² − (1 + x + ep)·lam + 1 + 2x. -/
theorem disturbance_condition_expands_to_characteristic_polynomial (x ep lam Pchar : ℝ) (hx : 0 < x) (hep : 0 < ep) (hlam : 0 < lam)
    (ePchar : Pchar = ep * lam ^ 2 - (1 + x + ep) * lam + 1 + 2 * x) :
    (1 + x - ep * lam) * (1 - lam) + x = Pchar := by
  subst ePchar
  ring

/-- At the scaled decay rate lam = 1, the characteristic polynomial equals the scaled excess energy x. -/
theorem characteristic_polynomial_at_one (x ep : ℝ) (hx : 0 < x) (hep : 0 < ep) :
    ep * 1 ^ 2 - (1 + x + ep) * 1 + 1 + 2 * x = x := by
  ring

/-- At the scaled decay rate lam = 2, the characteristic polynomial equals 2·ep − 1, independent of the scaled excess energy x. -/
theorem characteristic_polynomial_at_two (x ep : ℝ) (hx : 0 < x) (hep : 0 < ep) :
    ep * 2 ^ 2 - (1 + x + ep) * 2 + 1 + 2 * x = 2 * ep - 1 := by
  ring

end ElectronDriftWithAnEnergyDependent
